import Mathlib

/-!
# Heat pulse through a plate with losses at both faces

A plate of thickness L absorbs an instantaneous heat pulse at its front face. Conduction is one-dimensional, the properties are constant, and both faces lose heat with the same constant coefficient h.

Position x is measured in units of L, from the front face x = 0 to the back face x = 1. Y = hL/k is the dimensionless loss coefficient, with k the thermal conductivity. q is the square root of the Laplace variable belonging to the dimensionless time αt/L², with α the thermal diffusivity.

The function q cosh(q(1 − x)) + Y sinh(q(1 − x)) is the Laplace-transformed excess temperature up to a factor independent of x. For large q, the transformed back-face temperature, in units of Q/(ρcL) with Q the absorbed energy per area and ρc the heat capacity per volume, is approximately (e^(−q)/q) · 2/(1 + Yu)², where u = 1/q.
-/

open Real

namespace HeatPulseThroughAPlateWith

/-- At the back face, the x-derivative of the temperature profile plus Y times its value is zero, so the heat conducted to the face equals the heat lost there. -/
theorem profile_satisfies_back_face_loss_condition (q Y : ℝ) (hq : 0 < q) (hY : 0 < Y) :
    deriv (fun x ↦ q * cosh (q * (1 - x)) + Y * sinh (q * (1 - x))) 1 + Y * (q * cosh (q * (1 - 1)) + Y * sinh (q * (1 - 1))) = 0 := by
  have hder : HasDerivAt (fun x ↦ q * cosh (q * (1 - x)) + Y * sinh (q * (1 - x))) _ 1 :=
    ((((hasDerivAt_id' _).const_sub 1).const_mul q).cosh.const_mul q).fun_add ((((hasDerivAt_id' _).const_sub 1).const_mul q).sinh.const_mul Y)
  rw [hder.deriv]
  norm_num

/-- At the front face, the heat conducted into the plate (minus the x-derivative of the profile) plus the heat lost (Y times its value) equals (q² + Y²) sinh q + 2qY cosh q. -/
theorem front_face_conduction_plus_loss (q Y : ℝ) (hq : 0 < q) (hY : 0 < Y) :
    (-deriv (fun x ↦ q * cosh (q * (1 - x)) + Y * sinh (q * (1 - x))) 0) + Y * (q * cosh (q * (1 - 0)) + Y * sinh (q * (1 - 0))) = (q ^ 2 + Y ^ 2) * sinh q + 2 * q * Y * cosh q := by
  have hder : HasDerivAt (fun x ↦ q * cosh (q * (1 - x)) + Y * sinh (q * (1 - x))) _ 0 :=
    ((((hasDerivAt_id' _).const_sub 1).const_mul q).cosh.const_mul q).fun_add ((((hasDerivAt_id' _).const_sub 1).const_mul q).sinh.const_mul Y)
  rw [hder.deriv]
  ring

/-- The derivative of the factor 2/(1 + Yu)² with respect to u = 1/q is −4Y at u = 0. -/
theorem large_q_loss_factor_slope (Y : ℝ) (hY : 0 < Y) (hne : (1 + Y * 0) ^ 2 ≠ 0) :
    deriv (fun u ↦ 2 / (1 + Y * u) ^ 2) 0 = (-4) * Y := by
  have hder : HasDerivAt (fun u ↦ 2 / (1 + Y * u) ^ 2) _ 0 :=
    (hasDerivAt_const _ 2).fun_div ((((hasDerivAt_id' _).const_mul Y).const_add 1).fun_pow 2) (by positivity)
  rw [hder.deriv]
  ring

end HeatPulseThroughAPlateWith
